import Mathlib

/-!
# Quadratic variation and total variation of the Wiener process

A Wiener process W has W(0) = 0, continuous paths and independent Gaussian increments of mean zero and variance 2·Dd times the elapsed time; Dd > 0 is the diffusion coefficient. The interval [0, tt], tt > 0, is divided into Nn equal steps (Nn is treated as a positive real), with increments Δ_k = W_k − W_(k−1) between successive sampled values.

The following moments are taken as given. The sum of squared increments Q = Σ Δ_k² has mean 2·Dd·tt and variance 8·Dd²·tt²/Nn. The sum of absolute increments V = Σ |Δ_k| has squared mean 4·Dd·tt·Nn/π and variance 2·Dd·tt·(1 − 2/π).

For a single step, xr is the value W_(k−1) at its start and zr is the increment Δ_k, so xr + zr = W_k. The theorems are algebraic steps involving these quantities.
-/

open Real

namespace QuadraticVariationAndTotalVariationOf

/-- The variance 8·Dd²·tt²/Nn of the sum of squared increments, divided by the square of its mean 2·Dd·tt, equals 2/Nn. -/
theorem relative_variance_of_squared_increment_sum (Dd tt Nn : ℝ) (hDd : 0 < Dd) (htt : 0 < tt) (hNn : 0 < Nn) :
    8 * Dd ^ 2 * tt ^ 2 / Nn / (2 * Dd * tt) ^ 2 = 2 / Nn := by
  field_simp
  ring

/-- Over one step, the change in W² equals twice the starting value xr times the increment zr, plus the square of the increment. -/
theorem change_of_square_over_one_step (xr zr : ℝ) :
    (xr + zr) ^ 2 - xr ^ 2 = 2 * xr * zr + zr ^ 2 := by
  ring

/-- The variance 2·Dd·tt·(1 − 2/π) of the sum of absolute increments, divided by its squared mean 4·Dd·tt·Nn/π, equals (π/2 − 1)/Nn. -/
theorem relative_variance_of_absolute_increment_sum (Dd tt Nn : ℝ) (hDd : 0 < Dd) (htt : 0 < tt) (hNn : 0 < Nn) :
    2 * Dd * tt * (1 - 2 / π) / (4 * Dd * tt * Nn / π) = (π / 2 - 1) / Nn := by
  field_simp
  ring

end QuadraticVariationAndTotalVariationOf
